import Mathlib

/-!
# Effect of an intensity tilt on the reorganisation energy and the band separation

A point defect has two electronic states with harmonic potentials of equal frequency, shifted against each other along a vibrational mode. The transition dipole is constant, and each transition starts from the vibrational ground level. Reduced intensities are the absorption coefficient divided by the photon energy E, and the emitted photon rate per energy interval divided by E³. A calibration error multiplies them in both spectra by exp(b·(E − E₀₀)), where E₀₀ is the energy of the origin line.

For one mode, s is the true Huang–Rhys factor, x = ħω is the vibrational quantum, and b is the tilt, an inverse energy. The true reorganisation energy of the mode is s·x. With the tilt, the apparent Huang–Rhys factor is s·exp(b·x) in absorption and s·exp(−b·x) in emission.
-/

open Real

namespace EffectOfAnIntensityTiltOn

/-- The derivative with respect to the tilt b, at b = 0, of twice the reorganisation energy inferred from absorption, 2·s·x·exp(b·x), is 2·s·x² for one mode. -/
theorem deriv_twice_inferred_reorganisation_energy_at_zero_tilt (s x : ℝ) (hs : 0 < s) (hx : 0 < x) :
    deriv (fun b ↦ 2 * s * x * exp (b * x)) 0 = 2 * s * x ^ 2 := by
  have hder : HasDerivAt (fun b ↦ 2 * s * x * exp (b * x)) _ 0 :=
    ((hasDerivAt_id' _).mul_const x).exp.const_mul (2 * s * x)
  rw [hder.deriv]
  simp
  ring

/-- The contribution of one mode to the separation between the centres of gravity of reduced absorption and emission, s·x·(exp(b·x) + exp(−b·x)), has zero derivative with respect to the tilt b at b = 0. -/
theorem deriv_band_centre_separation_at_zero_tilt_eq_zero (s x : ℝ) (hs : 0 < s) (hx : 0 < x) :
    deriv (fun b ↦ s * x * (exp (b * x) + exp ((-b) * x))) 0 = 0 := by
  have hder : HasDerivAt (fun b ↦ s * x * (exp (b * x) + exp ((-b) * x))) _ 0 :=
    (((hasDerivAt_id' _).mul_const x).exp.fun_add ((hasDerivAt_id' _).fun_neg.mul_const x).exp).const_mul (s * x)
  rw [hder.deriv]
  ring

end EffectOfAnIntensityTiltOn
